import Mathlib

/-!
# Hydrogen in a metallic glass with Gaussian site energies: steps toward Sieverts' law

Hydrogen dissolves in a rigid glass whose sites each hold at most one atom, without interactions. Site energies are Gaussian. At low pressure the occupancy approaches Sieverts' law.

En is a site's energy, Em the mean and a the standard deviation of the site energies, chem the chemical potential of a dissolved atom, and tau the thermal energy kT. With y = (En − chem)/tau, a site is filled with probability f = 1/(1 + exp y). Put E* = Em − a²/tau and Δ = E* − chem. For 0 ≤ λ ≤ 1, the occupancy's relative deficit below Sieverts' law is at most exp(λ²a²/(2tau²) − λΔ/tau). In the theorem on choosing λ, b1 is Δ. In the counting theorem, b1, b2, b3, b4 are the Boltzmann weights exp(−En/tau) of four sites.
-/

open Real

namespace HydrogenInAMetallicGlassWith

/-- The probability f that a site is filled equals exp(−y) times the probability 1 − f that it is empty. -/
theorem filled_probability_eq_boltzmann_factor_mul_empty_probability (y : ℝ) :
    1 / (1 + exp y) = exp (-y) * (1 - 1 / (1 + exp y)) := by
  simp only [Real.exp_add, Real.exp_sub, Real.exp_neg]
  field_simp
  ring

/-- The exponent of the Gaussian centred on Em, minus (En − chem)/tau, equals the exponent of a Gaussian of the same width centred on E* = Em − a²/tau, plus (chem − Em)/tau + a²/(2tau²). -/
theorem gaussian_boltzmann_exponent_complete_square (En Em chem a tau : ℝ) (ha : 0 < a) (htau : 0 < tau) :
    (-(En - Em) ^ 2) / (2 * a ^ 2) - (En - chem) / tau = (-(En - (Em - a ^ 2 / tau)) ^ 2) / (2 * a ^ 2) + (chem - Em) / tau + a ^ 2 / (2 * tau ^ 2) := by
  field_simp
  ring

/-- For positive Δ, written b1 here, the exponent λ²a²/(2tau²) − λΔ/tau takes the value −Δ²/(2a²) at λ = Δ·tau/a². -/
theorem deficit_bound_exponent_at_chosen_lambda (a tau b1 : ℝ) (ha : 0 < a) (htau : 0 < tau) (hb1 : 0 < b1) :
    (b1 * tau / a ^ 2) ^ 2 * a ^ 2 / (2 * tau ^ 2) - b1 * tau / a ^ 2 * b1 / tau = (-b1 ^ 2) / (2 * a ^ 2) := by
  field_simp
  ring

/-- The filling probabilities of two sites whose energies lie equally far above and below the chemical potential add up to 1. -/
theorem filling_probabilities_symmetric_about_chemical_potential_sum_to_one (y : ℝ) :
    1 / (1 + exp y) + 1 / (1 + exp (-y)) = 1 := by
  simp only [Real.exp_add, Real.exp_sub, Real.exp_neg]
  field_simp
  ring

/-- The thermal energy times the derivative of a site's filling probability f with respect to the chemical potential equals f(1 − f). -/
theorem filling_probability_derivative_in_chemical_potential (En chem tau : ℝ) (htau : 0 < tau) :
    tau * deriv (fun chem ↦ 1 / (1 + exp ((En - chem) / tau))) chem = 1 / (1 + exp ((En - chem) / tau)) * (1 - 1 / (1 + exp ((En - chem) / tau))) := by
  have hder : HasDerivAt (fun chem ↦ 1 / (1 + exp ((En - chem) / tau))) _ chem :=
    (hasDerivAt_const _ 1).fun_div ((((hasDerivAt_id' _).const_sub En).div_const tau).exp.const_add 1) (by positivity)
  rw [hder.deriv]
  field_simp
  ring

/-- For four sites, the sum of the weights times the two-atom partition function equals three times the three-atom partition function, plus the sum over sites of the squared weight times the one-atom partition function with that site barred. -/
theorem partition_function_counting_identity_four_sites_two_atoms (b1 b2 b3 b4 : ℝ) (hb1 : 0 < b1) (hb2 : 0 < b2) (hb3 : 0 < b3) (hb4 : 0 < b4) :
    (b1 + b2 + b3 + b4) * (b1 * b2 + b1 * b3 + b1 * b4 + b2 * b3 + b2 * b4 + b3 * b4) = 3 * (b1 * b2 * b3 + b1 * b2 * b4 + b1 * b3 * b4 + b2 * b3 * b4) + b1 ^ 2 * (b2 + b3 + b4) + b2 ^ 2 * (b1 + b3 + b4) + b3 ^ 2 * (b1 + b2 + b4) + b4 ^ 2 * (b1 + b2 + b3) := by
  ring

/-- For the unnormalised Gaussian of the site energies, a² times its derivative with respect to En equals −(En − Em) times the Gaussian itself. -/
theorem gaussian_derivative_in_site_energy (En Em a : ℝ) (ha : 0 < a) :
    a ^ 2 * deriv (fun En ↦ exp ((-(En - Em) ^ 2) / (2 * a ^ 2))) En = (-(En - Em)) * exp ((-(En - Em) ^ 2) / (2 * a ^ 2)) := by
  have hder : HasDerivAt (fun En ↦ exp ((-(En - Em) ^ 2) / (2 * a ^ 2))) _ En :=
    ((((hasDerivAt_id' _).sub_const Em).fun_pow 2).fun_neg.div_const (2 * a ^ 2)).exp
  rw [hder.deriv]
  field_simp
  ring

/-- At Δ = a²/(2tau), the exponent −Δ²/(2a²) of the deficit bound equals −(a/tau)²/8. -/
theorem deficit_bound_exponent_at_half_energy_shift (a tau : ℝ) (ha : 0 < a) (htau : 0 < tau) :
    (-(a ^ 2 / (2 * tau)) ^ 2) / (2 * a ^ 2) = (-(a / tau) ^ 2) / 8 := by
  field_simp
  ring

end HydrogenInAMetallicGlassWith
